import Mathlib

/-!
# Energy of a 90-degree partial dislocation in a tensile (001) film

A film of thickness h lies coherently on a thick, stress-free substrate. Both are linear, isotropic elastic bodies with shear modulus G, Poisson ratio v and first Lamé parameter lame. The misfit f > 0 is the substrate's relaxed lattice parameter minus the film's, divided by the film's; e3 is the film's normal strain.

One straight 90-degree partial with Burgers vector length b lies at the interface. Its glide plane makes the angle w with the interface and is faulted up to the surface, at energy gam per unit area. Per unit length of line, the self-energy is modelled as Ksym · log(al · h/b), with Ksym = Gb²/(4π(1 − v)) and dimensionless core parameter al; the surface step energy is omitted. Msym = 2G(1 + v)/(1 − v) is the biaxial modulus, and f0s = gam/(Msym · b · sin w · cos w) is the threshold misfit.
-/

open Real

namespace EnergyOfADegreePartialDislocation

/-- For equal in-plane strains f and the normal strain e3 = −2vf/(1 − v), Hooke's law gives zero stress along the film normal. -/
theorem normal_stress_vanishes_in_coherent_film (G f v e3 lame : ℝ) (hG : 0 < G) (hf : 0 < f) (hv : 0 < v) (hne : 1 - v ≠ 0)
    (hne1 : 1 - 2 * v ≠ 0) (ee3 : e3 = (-2) * v * f / (1 - v))
    (elame : lame = 2 * G * v / (1 - 2 * v)) :
    (-2) * G * e3 = lame * (2 * f + e3) := by
  subst elame ee3
  field_simp
  ring

/-- With the same strains, the in-plane stress from Hooke's law equals the biaxial modulus 2G(1 + v)/(1 − v) times the misfit f. -/
theorem in_plane_stress_eq_biaxial_modulus_mul_misfit (G f v e3 lame : ℝ) (hG : 0 < G) (hf : 0 < f) (hv : 0 < v) (hne : 1 - v ≠ 0)
    (hne1 : 1 - 2 * v ≠ 0) (ee3 : e3 = (-2) * v * f / (1 - v))
    (elame : lame = 2 * G * v / (1 - 2 * v)) :
    lame * (2 * f + e3) + 2 * G * f = 2 * G * (1 + v) / (1 - v) * f := by
  subst elame ee3
  field_simp
  ring

/-- The total energy change is the self-energy plus the fault energy minus the elastic energy released. It equals Ksym times the difference between log(al · h/b) and a term proportional to (f − f0s) · h/b. -/
theorem energy_change_in_terms_of_excess_misfit (G b h f gam al v w Ksym Msym f0s : ℝ) (hG : 0 < G) (hb : 0 < b) (hh : 0 < h)
    (hf : 0 < f) (hgam : 0 < gam) (hal : 0 < al) (hv : 0 < v) (hw : 0 < w)
    (hne : 4 * π * (1 - v) ≠ 0) (hne1 : 1 - v ≠ 0) (hne2 : Msym * b * sin w * cos w ≠ 0)
    (hne3 : sin w ≠ 0) (eKsym : Ksym = G * b ^ 2 / (4 * π * (1 - v)))
    (eMsym : Msym = 2 * G * (1 + v) / (1 - v))
    (ef0s : f0s = gam / (Msym * b * sin w * cos w)) :
    Ksym * log (al * h / b) + gam * h / sin w - Msym * f * b * cos w * h = Ksym * (log (al * h / b) - 8 * π * (1 + v) * cos w * (f - f0s) * h / b) := by
  subst ef0s eMsym eKsym
  grind

end EnergyOfADegreePartialDislocation
